import Mathlib

/-!
# Hubbard dimer: electron number of the N-centred ensemble and response of the gap to hopping

Two equivalent trap sites are modelled as a symmetric Hubbard dimer with one orbital per site, hopping x > 0 and on-site repulsion w > 0. With E(M) the ground-state energy for M electrons, the fundamental gap of the neutral two-electron pair is G = E(1) + E(3) − 2E(2). The energies E(1) = −x, E(3) = w − x and E(2) = (w − √(w² + 16x²))/2 are taken as given, so G = √(w² + 16x²) − 2x.

The gap can also be obtained from the N-centred ensemble. For a central electron number nn, this mixes the ground states with nn − 1, nn + 1 and nn electrons, with the respective weights p1, p2 and 1 − p1·(nn − 1)/nn − p2·(nn + 1)/nn. All variables are real numbers.
-/

open Real

namespace HubbardDimerElectronNumberOfThe

/-- For positive p1, p2 and nn, the electron numbers nn − 1, nn + 1 and nn, each multiplied by its weight in the N-centred ensemble, add up to nn. -/
theorem ensemble_electron_number_eq_central_number (p1 p2 nn : ℝ) (hp1 : 0 < p1) (hp2 : 0 < p2) (hnn : 0 < nn) :
    p1 * (nn - 1) + p2 * (nn + 1) + nn * (1 - p1 * (nn - 1) / nn - p2 * (nn + 1) / nn) = nn := by
  field_simp
  ring

/-- For positive hopping x and fixed positive repulsion w, the derivative of the symmetric dimer's gap √(w² + 16x²) − 2x with respect to x is 16x/√(w² + 16x²) − 2. -/
theorem gap_derivative_with_respect_to_hopping (x w : ℝ) (hx : 0 < x) (hw : 0 < w) :
    deriv (fun x ↦ √(w ^ 2 + 16 * x ^ 2) - 2 * x) x = 16 * x / √(w ^ 2 + 16 * x ^ 2) - 2 := by
  have hder : HasDerivAt (fun x ↦ √(w ^ 2 + 16 * x ^ 2) - 2 * x) _ x :=
    (((((hasDerivAt_id' _).fun_pow 2).const_mul 16).const_add (w ^ 2)).sqrt (by positivity)).fun_sub ((hasDerivAt_id' _).const_mul 2)
  rw [hder.deriv]
  ring

end HubbardDimerElectronNumberOfThe
